import Mathlib

/-!
# Variance of the site energy in a random Hg₁₋ₚCdₚTe alloy

In a simple band model of the random alloy Hg₁₋ₚCdₚTe, each cation site holds Cd with probability p and Hg with probability 1 − p, independently of the other sites. Each site has one orbital of the band considered. D is the energy of this orbital on a Cd site minus that on a Hg site in the same alloy, here taken as positive. Measured from the mean level, the site energy is (1 − p)D on a Cd site and −pD on a Hg site. Its mean is zero, so its variance is the average of its square.
-/

open Real

namespace VarianceOfTheSiteEnergyIn

/-- The squares of the site-energy deviations (1 − p)D on Cd and −pD on Hg, weighted with the probabilities p and 1 − p, add up to p(1 − p)D². -/
theorem site_energy_variance (p D : ℝ) (hp : 0 < p) (hD : 0 < D) :
    p * ((1 - p) * D) ^ 2 + (1 - p) * ((-p) * D) ^ 2 = p * (1 - p) * D ^ 2 := by
  ring

/-- Twice the site-energy variance for a level step D/2 equals half the variance for a level step D. -/
theorem twice_variance_at_half_step_eq_half_variance (p D : ℝ) (hp : 0 < p) (hD : 0 < D) :
    2 * p * (1 - p) * (D / 2) ^ 2 = p * (1 - p) * D ^ 2 / 2 := by
  ring

end VarianceOfTheSiteEnergyIn
